import Mathlib

/-!
# Mean monomer release by unzipping of poly(2-methyl-1-pentene sulfone)

Chains of poly(2-methyl-1-pentene sulfone) unzip from an active end at one terminus. Each step releases one repeat unit, made of one 2-methyl-1-pentene and one sulfur dioxide. The chain lengths, counted in repeat units, follow the most probable distribution with number-average length N > 1, so a chain has at least k units with probability (1 − 1/N)^(k−1). Before each step, the first included, the active end stops for good with probability 1/Z, where Z > 1, independently of the other draws and of the chain length. Released units do not add back, and active ends do not move to other chains. Summing the probabilities (1 − 1/N)^(k−1) (1 − 1/Z)^k of at least k releases over k ≥ 1 gives the mean release per chain in repeat units, (1 − 1/Z) / (1 − (1 − 1/N)(1 − 1/Z)).
-/

open Real

namespace MeanMonomerReleaseByUnzippingOf

/-- The mean release per chain, (1 − 1/Z) / (1 − (1 − 1/N)(1 − 1/Z)), equals N(Z − 1)/(N + Z − 1). -/
theorem mean_release_closed_form (N Z : ℝ) (hN : 0 < N) (hZ : 0 < Z) (hne : 1 - (1 - 1 / N) * (1 - 1 / Z) ≠ 0)
    (hne1 : N + Z - 1 ≠ 0) :
    (1 - 1 / Z) / (1 - (1 - 1 / N) * (1 - 1 / Z)) = N * (Z - 1) / (N + Z - 1) := by
  grind

/-- The short formula NZ/(N + Z) minus the mean release N(Z − 1)/(N + Z − 1) equals N²/((N + Z)(N + Z − 1)). -/
theorem short_formula_sub_mean_release (N Z : ℝ) (hN : 0 < N) (hZ : 0 < Z) (hne : N + Z - 1 ≠ 0)
    (hne1 : (N + Z) * (N + Z - 1) ≠ 0) :
    N * Z / (N + Z) - N * (Z - 1) / (N + Z - 1) = N ^ 2 / ((N + Z) * (N + Z - 1)) := by
  field_simp
  ring

end MeanMonomerReleaseByUnzippingOf
